import Mathlib

/-!
# Volume changes when copper and tin react to Cu₆Sn₅

A tin coating lies on a copper alloy. Copper enters the coating and reacts by 6 Cu + 5 Sn → Cu₆Sn₅. All the compound forms above the original interface, and tin does not cross it. The positive numbers vc, vs and vi are the stress-free molar volumes of copper, tin and Cu₆Sn₅ (per mole of formula units). Solid volume excludes voids.

The fractional contraction of all the solid, referred to the volume of both reactants and positive for a loss, is δ = 1 − vi/(6·vc + 5·vs). The swelling of the coating per volume of tin consumed is β = vi/(5·vs) − 1. The volume of copper used per volume of tin used is ρ = 6·vc/(5·vs). In the theorems, δ, β and ρ are written out in terms of vc, vs and vi.
-/

open Real

namespace VolumeChangesWhenCopperAndTin

/-- The contraction δ of all the solid, the swelling β of the coating and the copper-to-tin volume ratio ρ satisfy δ = (ρ − β)/(1 + ρ). -/
theorem contraction_in_terms_of_swelling_and_reactant_ratio (vi vs vc : ℝ) (hvi : 0 < vi) (hvs : 0 < vs) (hvc : 0 < vc) :
    1 - vi / (6 * vc + 5 * vs) = (6 * vc / (5 * vs) - (vi / (5 * vs) - 1)) / (1 + 6 * vc / (5 * vs)) := by
  field_simp
  ring

/-- With the molar volumes of copper and tin held fixed, the compound's molar volume vi times the derivative of the contraction δ with respect to vi equals −vi/(6·vc + 5·vs), the negative of the ratio of product volume to reactant volume. -/
theorem contraction_sensitivity_to_compound_molar_volume (vi vs vc : ℝ) (hvi : 0 < vi) (hvs : 0 < vs) (hvc : 0 < vc) :
    vi * deriv (fun vi ↦ 1 - vi / (6 * vc + 5 * vs)) vi = (-vi) / (6 * vc + 5 * vs) := by
  have hder : HasDerivAt (fun vi ↦ 1 - vi / (6 * vc + 5 * vs)) _ vi :=
    ((hasDerivAt_id' _).div_const (6 * vc + 5 * vs)).const_sub 1
  rw [hder.deriv]
  ring

end VolumeChangesWhenCopperAndTin
